import Mathlib

/-!
# Hooke's atom: squared correlation polynomials and completed squares in a uniform field

Two electrons with Coulomb repulsion occupy a harmonic well kr²/2 (atomic units, ω = √k). Their singlet ground state is taken as proportional to exp(−ω(r₁² + r₂²)/2) times a polynomial in the scaled separation s = √ω·r₁₂: P for k = 1/100, PB for k = 1/4. The coefficients of s, s², s³, s⁴ in P² are c1, c2, c3, c4.

A uniform field ff adds ff·z to each electron's potential energy. In the potential identity, kk is the spring constant, zz the coordinate z, and rr the distance from the z axis.

With the Hartree–exchange–correlation potential frozen, the trial correction −bb·ff·z·φ to the Kohn–Sham orbital φ gives Hylleraas's upper bound ff²(bb²/2 − 2·bb·zz) on the second-order energy per electron. Here zz instead means ⟨z²⟩, the field-free mean square of z per electron.
-/

open Real

namespace HookeSAtomSquaredCorrelationPolynomials

/-- The square of Taut's polynomial P = 1 + √10·s/2 + s²/2, which belongs to k = 1/100, is 1 + √10·s + (7/2)s² + (√10/2)s³ + s⁴/4. -/
theorem taut_polynomial_squared (s P c1 c2 c3 c4 : ℝ) (hs : 0 < s) (eP : P = 1 + √10 * s / 2 + s ^ 2 / 2)
    (ec1 : c1 = √10) (ec2 : c2 = 7 / 2) (ec3 : c3 = √10 / 2) (ec4 : c4 = 1 / 4) :
    P ^ 2 = 1 + c1 * s + c2 * s ^ 2 + c3 * s ^ 3 + c4 * s ^ 4 := by
  subst ec4 ec3 ec2 ec1 eP
  grind

/-- The square of the polynomial PB = 1 + s/√2, which belongs to k = 1/4, is 1 + √2·s + s²/2. -/
theorem stiff_spring_polynomial_squared (s PB : ℝ) (hs : 0 < s) (ePB : PB = 1 + s / √2) :
    PB ^ 2 = 1 + √2 * s + s ^ 2 / 2 := by
  subst ePB
  grind

/-- For positive kk, ff, zz and rr, the harmonic potential plus the field term ff·zz equals the same harmonic potential centred at z = −ff/kk and lowered by ff²/(2·kk). -/
theorem harmonic_well_plus_field_eq_shifted_well (kk ff zz rr : ℝ) (hkk : 0 < kk) (hff : 0 < ff) (hzz : 0 < zz) (hrr : 0 < rr) :
    kk * (rr ^ 2 + zz ^ 2) / 2 + ff * zz = kk * (rr ^ 2 + (zz + ff / kk) ^ 2) / 2 - ff ^ 2 / (2 * kk) := by
  field_simp
  ring

/-- For positive trial parameter bb and zz = ⟨z²⟩, the coefficient bb²/2 − 2·bb·zz of the squared field in the Hylleraas bound equals (bb − 2·zz)²/2 − 2·zz². -/
theorem hylleraas_bound_completed_square (zz bb : ℝ) (hzz : 0 < zz) (hbb : 0 < bb) :
    bb ^ 2 / 2 - 2 * bb * zz = (bb - 2 * zz) ^ 2 / 2 - 2 * zz ^ 2 := by
  ring

end HookeSAtomSquaredCorrelationPolynomials
